import Mathlib

/-!
# Steady states of a zipper cavity under radiation pressure

A laser drives one optical mode of a zipper cavity. Radiation pressure moves one linear mechanical mode (frequency Om, damping rate Ga), retuning the resonance. The model is classical and noiseless; frequencies are angular. With optical energy decay rate ka, laser-minus-cavity detuning Δ and photon number n, the steady state obeys n[(Δ+Ks·n)²+ka²/4] = κₑP/(ħω), for input coupling rate κₑ, power P and laser frequency ω. Here Ks = 2gs²/Om is the static downward resonance shift per photon, and gs is the shift per zero-point amplitude.

The scaled shift is y = 2Ks·n/ka, the scaled detuning d = −2Δ/ka (positive on the red side), the scaled drive p = 8Ks·κₑP/(ħω·ka³), and z = y−2d/3.

Small perturbations proportional to exp(st) satisfy the characteristic equation (s²+Ga·s+Om²)(s²+ka·s+As)+Bs = 0, where As = ka²/4+D², Bs = 2Om²·Ks·n·D, and D = Δ+Ks·n is the effective detuning.
-/

open Real

namespace SteadyStatesOfAZipperCavity

/-- With n = ka·y/(2Ks) and Δ = −ka·d/2, the steady-state expression n[(Δ + Ks·n)² + ka²/4], multiplied by 8Ks/ka³, equals y[1 + (y − d)²]. -/
theorem steady_state_in_scaled_variables (y d Ks ka : ℝ) (hy : 0 < y) (hd : 0 < d) (hKs : 0 < Ks) (hka : 0 < ka) :
    8 * Ks / ka ^ 3 * (ka * y / (2 * Ks) * (((-ka) * d / 2 + Ks * (ka * y / (2 * Ks))) ^ 2 + ka ^ 2 / 4)) = y * (1 + (y - d) ^ 2) := by
  field_simp
  ring

/-- At fixed detuning d, the steady-state drive p = y[1 + (y − d)²] has the derivative ∂p/∂y = 3y² − 4dy + 1 + d². -/
theorem drive_derivative_with_respect_to_shift (y d : ℝ) (hy : 0 < y) (hd : 0 < d) :
    deriv (fun y ↦ y * (1 + (y - d) ^ 2)) y = 3 * y ^ 2 - 4 * d * y + 1 + d ^ 2 := by
  have hder : HasDerivAt (fun y ↦ y * (1 + (y - d) ^ 2)) _ y :=
    (hasDerivAt_id' _).fun_mul ((((hasDerivAt_id' _).sub_const d).fun_pow 2).const_add 1)
  rw [hder.deriv]
  ring

/-- At the critical detuning Δ = −√3·ka/2 and photon number n = ka·Om/(2√3·gs²), with Ks = 2gs²/Om, the steady-state expression n[(Δ + Ks·n)² + ka²/4] equals ka³·Om/(6√3·gs²). -/
theorem drive_at_critical_detuning_and_photon_number (ka Om gs : ℝ) (hka : 0 < ka) (hOm : 0 < Om) (hgs : 0 < gs) :
    ka * Om / (2 * √3 * gs ^ 2) * (((-√3) * ka / 2 + 2 * gs ^ 2 * (ka * Om / (2 * √3 * gs ^ 2)) / Om) ^ 2 + ka ^ 2 / 4) = ka ^ 3 * Om / (6 * √3 * gs ^ 2) := by
  field_simp
  rw [Real.sq_sqrt (by positivity)]
  ring

/-- Substituting y = z + 2d/3 turns the drive y[1 + (y − d)²] into z³ − (d² − 3)z/3 + 2d(d² + 9)/27, a cubic in z with no quadratic term. -/
theorem drive_as_depressed_cubic (d z : ℝ) (hd : 0 < d) :
    (z + 2 * d / 3) * (1 + (z + 2 * d / 3 - d) ^ 2) = z ^ 3 - (d ^ 2 - 3) * z / 3 + 2 * d * (d ^ 2 + 9) / 27 := by
  ring

/-- At fixed shift y, the steady-state drive p = y[1 + (y − d)²] has the derivative ∂p/∂d = 2y(d − y). -/
theorem drive_derivative_with_respect_to_detuning (y d : ℝ) (hy : 0 < y) (hd : 0 < d) :
    deriv (fun d ↦ y * (1 + (y - d) ^ 2)) d = 2 * y * (d - y) := by
  have hder : HasDerivAt (fun d ↦ y * (1 + (y - d) ^ 2)) _ d :=
    ((((hasDerivAt_id' _).const_sub y).fun_pow 2).const_add 1).const_mul y
  rw [hder.deriv]
  ring

/-- The characteristic polynomial of small perturbations expands to s⁴ + (Ga + ka)s³ + (Om² + As + Ga·ka)s² + (Ga·As + ka·Om²)s + Om²·As + Bs. -/
theorem characteristic_polynomial_expansion (s ka Om Ga As Bs : ℝ) (hs : 0 < s) (hka : 0 < ka) (hOm : 0 < Om) (hGa : 0 < Ga)
    (hAs : 0 < As) :
    (s ^ 2 + Ga * s + Om ^ 2) * (s ^ 2 + ka * s + As) + Bs = s ^ 4 + (Ga + ka) * s ^ 3 + (Om ^ 2 + As + Ga * ka) * s ^ 2 + (Ga * As + ka * Om ^ 2) * s + Om ^ 2 * As + Bs := by
  ring

/-- With Ks·n = ka·y/2 and effective detuning D = ka(y − d)/2, the constant term Om²·As + Bs of the characteristic polynomial equals Om²·ka²/4 times the slope ∂p/∂y of the steady-state drive at fixed d. -/
theorem constant_term_proportional_to_drive_slope (y d ka Om : ℝ) (hy : 0 < y) (hd : 0 < d) (hka : 0 < ka) (hOm : 0 < Om) :
    Om ^ 2 * (ka ^ 2 / 4 + (ka * (y - d) / 2) ^ 2) + 2 * Om ^ 2 * (ka * y / 2) * (ka * (y - d) / 2) = Om ^ 2 * ka ^ 2 / 4 * deriv (fun y ↦ y * (1 + (y - d) ^ 2)) y := by
  have hder : HasDerivAt (fun y ↦ y * (1 + (y - d) ^ 2)) _ y :=
    (hasDerivAt_id' _).fun_mul ((((hasDerivAt_id' _).sub_const d).fun_pow 2).const_add 1)
  rw [hder.deriv]
  ring

end SteadyStatesOfAZipperCavity
